import Mathlib

/-!
# Diffusion of a point source in simple shear flow

An overdamped Brownian particle is carried by an unbounded liquid with velocity Gy along x, where y is the coordinate along the velocity gradient and G > 0 is the shear rate. Gaussian white noise gives it a constant, isotropic diffusion coefficient D. Released at the origin, it has at time t a Gaussian distribution with covariances Cxx = ⟨x²⟩ = 2Dt(1 + (Gt)²/3), Cxy = ⟨xy⟩ = DGt² and Cyy = ⟨y²⟩ = 2Dt. These expressions are taken as given; the theorems are algebra and calculus steps about them. The symbol st is the strain Gt, and qq = 1 + (Gt)²/12. One theorem concerns a sphere released above a wall at y = 0 that acts only on contact. There ell is the initial gap between sphere and wall: the height of the centre minus the radius.
-/

open Real

namespace DiffusionOfAPointSourceIn

/-- At the crossover time t = √3/G, the variance along the flow is twice the free-diffusion value 2Dt, so shear and direct diffusion contribute equally. -/
theorem flow_variance_at_crossover_is_twice_free_variance (D G : ℝ) (hD : 0 < D) (hG : 0 < G) :
    2 * D * (√3 / G) * (1 + (G * (√3 / G)) ^ 2 / 3) = 2 * (2 * D * (√3 / G)) := by
  field_simp
  rw [Real.sq_sqrt (by positivity)]
  ring

/-- The local growth exponent of the variance along the flow, t·(dCxx/dt)/Cxx, equals (1 + (Gt)²)/(1 + (Gt)²/3). -/
theorem local_growth_exponent_of_flow_variance (D G t Cxx : ℝ) (hD : 0 < D) (hG : 0 < G) (ht : 0 < t)
    (eCxx : Cxx = 2 * D * t * (1 + (G * t) ^ 2 / 3)) :
    t * deriv (fun t ↦ 2 * D * t * (1 + (G * t) ^ 2 / 3)) t / Cxx = (1 + (G * t) ^ 2) / (1 + (G * t) ^ 2 / 3) := by
  subst eCxx
  have hder : HasDerivAt (fun t ↦ 2 * D * t * (1 + (G * t) ^ 2 / 3)) _ t :=
    ((hasDerivAt_id' _).const_mul (2 * D)).fun_mul (((((hasDerivAt_id' _).const_mul G).fun_pow 2).div_const 3).const_add 1)
  rw [hder.deriv]
  field_simp
  ring

/-- At the crossover time t = √3/G, the local growth exponent of the variance along the flow equals 2. -/
theorem growth_exponent_at_crossover_is_two (D G : ℝ) (hD : 0 < D) (hG : 0 < G) :
    √3 / G * deriv (fun t ↦ 2 * D * t * (1 + (G * t) ^ 2 / 3)) (√3 / G) / (2 * D * (√3 / G) * (1 + (G * (√3 / G)) ^ 2 / 3)) = 2 := by
  have hder : HasDerivAt (fun t ↦ 2 * D * t * (1 + (G * t) ^ 2 / 3)) _ (√3 / G) :=
    ((hasDerivAt_id' _).const_mul (2 * D)).fun_mul (((((hasDerivAt_id' _).const_mul G).fun_pow 2).div_const 3).const_add 1)
  rw [hder.deriv]
  grind

/-- The time derivative of the cross covariance DGt² equals G·Cyy. -/
theorem cross_covariance_rate_eq_shear_rate_mul_gradient_variance (D G t Cyy : ℝ) (hD : 0 < D) (hG : 0 < G) (ht : 0 < t) (eCyy : Cyy = 2 * D * t) :
    deriv (fun t ↦ D * G * t ^ 2) t = G * Cyy := by
  subst eCyy
  have hder : HasDerivAt (fun t ↦ D * G * t ^ 2) _ t :=
    ((hasDerivAt_id' _).fun_pow 2).const_mul (D * G)
  rw [hder.deriv]
  ring

/-- The time derivative of the variance along the flow, 2Dt(1 + (Gt)²/3), equals 2G·Cxy + 2D. -/
theorem flow_variance_rate_eq_shear_term_plus_diffusion_term (D G t Cxy : ℝ) (hD : 0 < D) (hG : 0 < G) (ht : 0 < t) (eCxy : Cxy = D * G * t ^ 2) :
    deriv (fun t ↦ 2 * D * t * (1 + (G * t) ^ 2 / 3)) t = 2 * G * Cxy + 2 * D := by
  subst eCxy
  have hder : HasDerivAt (fun t ↦ 2 * D * t * (1 + (G * t) ^ 2 / 3)) _ t :=
    ((hasDerivAt_id' _).const_mul (2 * D)).fun_mul (((((hasDerivAt_id' _).const_mul G).fun_pow 2).div_const 3).const_add 1)
  rw [hder.deriv]
  ring

/-- The quadratic form x² − st·x·y + (1 + st²/3)y² in the exponent of the Gaussian propagator equals (x − st·y/2)² + (1 + st²/12)y². -/
theorem propagator_exponent_completed_square (st x y : ℝ) (hst : 0 < st) :
    x ^ 2 - st * x * y + (1 + st ^ 2 / 3) * y ^ 2 = (x - st * y / 2) ^ 2 + (1 + st ^ 2 / 12) * y ^ 2 := by
  ring

/-- The ratio Cxy/Cyy, which for a Gaussian is the slope of the mean of x at fixed y, equals half the strain, Gt/2. -/
theorem conditional_mean_slope_is_half_strain (D G t Cxy Cyy : ℝ) (hD : 0 < D) (hG : 0 < G) (ht : 0 < t) (eCxy : Cxy = D * G * t ^ 2)
    (eCyy : Cyy = 2 * D * t) :
    Cxy / Cyy = G * t / 2 := by
  subst eCyy eCxy
  field_simp

/-- The combination Cxx − Cxy²/Cyy, which for a Gaussian is the variance of x at fixed y, equals 2Dt·qq. -/
theorem conditional_flow_variance_eq_free_variance_mul_qq (D G t Cxx Cxy Cyy qq : ℝ) (hD : 0 < D) (hG : 0 < G) (ht : 0 < t)
    (eCxx : Cxx = 2 * D * t * (1 + (G * t) ^ 2 / 3)) (eCxy : Cxy = D * G * t ^ 2)
    (eCyy : Cyy = 2 * D * t) (eqq : qq = 1 + (G * t) ^ 2 / 12) :
    Cxx - Cxy ^ 2 / Cyy = 2 * D * t * qq := by
  subst eqq eCyy eCxy eCxx
  field_simp
  ring

/-- The free-diffusion Gaussian for the gap between sphere and wall, centred at ell, minus its image centred at −ell, vanishes at zero gap. -/
theorem image_solution_vanishes_at_wall_contact (D t ell : ℝ) (hD : 0 < D) (ht : 0 < t) (hell : 0 < ell) :
    (exp ((-(0 - ell) ^ 2) / (4 * D * t)) - exp ((-(0 + ell) ^ 2) / (4 * D * t))) / √(4 * π * D * t) = 0 := by
  ring

/-- The cross covariance and the variance along the gradient return the shear rate: 2Cxy/(t·Cyy) = G. -/
theorem shear_rate_recovered_from_covariances (D G t Cxy Cyy : ℝ) (hD : 0 < D) (hG : 0 < G) (ht : 0 < t) (eCxy : Cxy = D * G * t ^ 2)
    (eCyy : Cyy = 2 * D * t) :
    2 * Cxy / (t * Cyy) = G := by
  subst eCyy eCxy
  field_simp

end DiffusionOfAPointSourceIn
